import Mathlib

/-!
# Stark effect of hydrogenic parabolic states: perturbation coefficients of the separation constants to third order

A hydrogenic electron (nuclear charge Z, energy E, atomic units) in a uniform field F, potential +Fz, gives two eigenproblems in parabolic coordinates. Their perturbations are ±λx², with λ = F/(4ε³), ε = √(−2E), x = ε(r±z). For +λ the eigenvalue is nu + c1·λ + c2·λ² + c3·λ³ + …. With n and k the sum and difference of the unperturbed eigenvalues, Z/(nε) = 1 + A1·λ + A2·λ² + A3·λ³ + ….

mq is the magnetic quantum number's magnitude. With b(s) = s²−mq²/4 and B(t) = b(t−½)b(t+½): bp, bm = b(nu±½); Bp, Bm = B(nu±1); BB = B(tv). S1, S2 (second order) and T1, T2 (third order) are the contributions of states one and two steps away; T3 comes from triples of consecutive states. These perturbation expressions are premises; mq, nu, tv, n, k are positive reals.
-/

open Real

namespace StarkEffectOfHydrogenicParabolicStates

/-- The product B(tv) = b(tv − ½)·b(tv + ½), the squared matrix element of x² between states two steps apart, equals tv⁴ − (1 + mq²)tv²/2 + (1 − mq²)²/16. -/
theorem squared_two_step_element_expanded (mq tv BB : ℝ) (hmq : 0 < mq) (htv : 0 < tv)
    (eBB : BB = ((tv - 1 / 2) ^ 2 - mq ^ 2 / 4) * ((tv + 1 / 2) ^ 2 - mq ^ 2 / 4)) :
    BB = tv ^ 4 - (1 + mq ^ 2) * tv ^ 2 / 2 + (1 - mq ^ 2) ^ 2 / 16 := by
  subst eBB
  ring

/-- The expression 4nu² + bp + bm for the diagonal matrix element of x² equals the first-order coefficient c1 = 6nu² + (1 − mq²)/2. -/
theorem diagonal_element_eq_first_order_coefficient (mq nu bm bp c1 : ℝ) (hmq : 0 < mq) (hnu : 0 < nu)
    (ebm : bm = (nu - 1 / 2) ^ 2 - mq ^ 2 / 4) (ebp : bp = (nu + 1 / 2) ^ 2 - mq ^ 2 / 4)
    (ec1 : c1 = 6 * nu ^ 2 + (1 - mq ^ 2) / 2) :
    4 * nu ^ 2 + bp + bm = c1 := by
  subst ec1 ebp ebm
  ring

/-- The second-order contribution of the states one step away, S1 = −16[(nu + ½)²·bp − (nu − ½)²·bm], equals −64nu³ − 16nu + 8mq²·nu. -/
theorem second_order_one_step_contribution (mq nu bm bp S1 : ℝ) (hmq : 0 < mq) (hnu : 0 < nu)
    (ebm : bm = (nu - 1 / 2) ^ 2 - mq ^ 2 / 4) (ebp : bp = (nu + 1 / 2) ^ 2 - mq ^ 2 / 4)
    (eS1 : S1 = (-16) * ((nu + 1 / 2) ^ 2 * bp - (nu - 1 / 2) ^ 2 * bm)) :
    S1 = (-64) * nu ^ 3 - 16 * nu + 8 * mq ^ 2 * nu := by
  subst eS1 ebp ebm
  ring

/-- The second-order contribution of the states two steps away, S2 = −(Bp − Bm)/2, equals −4nu³ − 3nu + mq²·nu. -/
theorem second_order_two_step_contribution (mq nu Bm Bp S2 : ℝ) (hmq : 0 < mq) (hnu : 0 < nu)
    (eBm : Bm = ((nu - 1 - 1 / 2) ^ 2 - mq ^ 2 / 4) * ((nu - 1 + 1 / 2) ^ 2 - mq ^ 2 / 4))
    (eBp : Bp = ((nu + 1 - 1 / 2) ^ 2 - mq ^ 2 / 4) * ((nu + 1 + 1 / 2) ^ 2 - mq ^ 2 / 4))
    (eS2 : S2 = (-(Bp - Bm)) / 2) :
    S2 = (-4) * nu ^ 3 - 3 * nu + mq ^ 2 * nu := by
  subst eS2 eBp eBm
  ring

/-- The contributions S1 and S2 add up to the second-order coefficient c2 = −nu(68nu² − 9mq² + 19). -/
theorem second_order_contributions_sum_to_c2 (mq nu bm bp S1 Bm Bp S2 c2 : ℝ) (hmq : 0 < mq) (hnu : 0 < nu)
    (ebm : bm = (nu - 1 / 2) ^ 2 - mq ^ 2 / 4) (ebp : bp = (nu + 1 / 2) ^ 2 - mq ^ 2 / 4)
    (eS1 : S1 = (-16) * ((nu + 1 / 2) ^ 2 * bp - (nu - 1 / 2) ^ 2 * bm))
    (eBm : Bm = ((nu - 1 - 1 / 2) ^ 2 - mq ^ 2 / 4) * ((nu - 1 + 1 / 2) ^ 2 - mq ^ 2 / 4))
    (eBp : Bp = ((nu + 1 - 1 / 2) ^ 2 - mq ^ 2 / 4) * ((nu + 1 + 1 / 2) ^ 2 - mq ^ 2 / 4))
    (eS2 : S2 = (-(Bp - Bm)) / 2) (ec2 : c2 = (-nu) * (68 * nu ^ 2 - 9 * mq ^ 2 + 19)) :
    S1 + S2 = c2 := by
  subst ec2 eS2 eBp eBm eS1 ebp ebm
  ring

/-- The third-order contribution of the states one step away, T1 = 192[(nu + ½)³·bp − (nu − ½)³·bm], equals 960nu⁴ + (480 − 144mq²)nu² + 12 − 12mq². -/
theorem third_order_one_step_contribution (mq nu bm bp T1 : ℝ) (hmq : 0 < mq) (hnu : 0 < nu)
    (ebm : bm = (nu - 1 / 2) ^ 2 - mq ^ 2 / 4) (ebp : bp = (nu + 1 / 2) ^ 2 - mq ^ 2 / 4)
    (eT1 : T1 = 192 * ((nu + 1 / 2) ^ 3 * bp - (nu - 1 / 2) ^ 3 * bm)) :
    T1 = 960 * nu ^ 4 + (480 - 144 * mq ^ 2) * nu ^ 2 + 12 - 12 * mq ^ 2 := by
  subst eT1 ebp ebm
  ring

/-- The third-order contribution of the states two steps away, T2 = 6[(nu + 1)Bp − (nu − 1)Bm], equals 60nu⁴ + (102 − 18mq²)nu² + (27 − 30mq² + 3mq⁴)/4. -/
theorem third_order_two_step_contribution (mq nu Bm Bp T2 : ℝ) (hmq : 0 < mq) (hnu : 0 < nu)
    (eBm : Bm = ((nu - 1 - 1 / 2) ^ 2 - mq ^ 2 / 4) * ((nu - 1 + 1 / 2) ^ 2 - mq ^ 2 / 4))
    (eBp : Bp = ((nu + 1 - 1 / 2) ^ 2 - mq ^ 2 / 4) * ((nu + 1 + 1 / 2) ^ 2 - mq ^ 2 / 4))
    (eT2 : T2 = 6 * ((nu + 1) * Bp - (nu - 1) * Bm)) :
    T2 = 60 * nu ^ 4 + (102 - 18 * mq ^ 2) * nu ^ 2 + (27 - 30 * mq ^ 2 + 3 * mq ^ 4) / 4 := by
  subst eT2 eBp eBm
  ring

/-- With C(t) = (t² − ¼)B(t), the third-order contribution of triples of consecutive states, T3 = 16[C(nu + 1) − 2C(nu) + C(nu − 1)], equals 480nu⁴ + (336 − 96mq²)nu² + 14 − 16mq² + 2mq⁴. -/
theorem third_order_consecutive_triples_contribution (mq nu T3 : ℝ) (hmq : 0 < mq) (hnu : 0 < nu)
    (eT3 : T3 = 16 * (((nu + 1) ^ 2 - 1 / 4) * (((nu + 1 - 1 / 2) ^ 2 - mq ^ 2 / 4) * ((nu + 1 + 1 / 2) ^ 2 - mq ^ 2 / 4)) - 2 * ((nu ^ 2 - 1 / 4) * (((nu - 1 / 2) ^ 2 - mq ^ 2 / 4) * ((nu + 1 / 2) ^ 2 - mq ^ 2 / 4))) + ((nu - 1) ^ 2 - 1 / 4) * (((nu - 1 - 1 / 2) ^ 2 - mq ^ 2 / 4) * ((nu - 1 + 1 / 2) ^ 2 - mq ^ 2 / 4)))) :
    T3 = 480 * nu ^ 4 + (336 - 96 * mq ^ 2) * nu ^ 2 + 14 - 16 * mq ^ 2 + 2 * mq ^ 4 := by
  subst eT3
  ring

/-- The contributions T1, T2 and T3 add up to the third-order coefficient c3 = 6nu²(250nu² − 43mq² + 153) + (131 − 142mq² + 11mq⁴)/4. -/
theorem third_order_contributions_sum_to_c3 (mq nu bm bp T1 Bm Bp T2 T3 c3 : ℝ) (hmq : 0 < mq) (hnu : 0 < nu)
    (ebm : bm = (nu - 1 / 2) ^ 2 - mq ^ 2 / 4) (ebp : bp = (nu + 1 / 2) ^ 2 - mq ^ 2 / 4)
    (eT1 : T1 = 192 * ((nu + 1 / 2) ^ 3 * bp - (nu - 1 / 2) ^ 3 * bm))
    (eBm : Bm = ((nu - 1 - 1 / 2) ^ 2 - mq ^ 2 / 4) * ((nu - 1 + 1 / 2) ^ 2 - mq ^ 2 / 4))
    (eBp : Bp = ((nu + 1 - 1 / 2) ^ 2 - mq ^ 2 / 4) * ((nu + 1 + 1 / 2) ^ 2 - mq ^ 2 / 4))
    (eT2 : T2 = 6 * ((nu + 1) * Bp - (nu - 1) * Bm))
    (eT3 : T3 = 16 * (((nu + 1) ^ 2 - 1 / 4) * (((nu + 1 - 1 / 2) ^ 2 - mq ^ 2 / 4) * ((nu + 1 + 1 / 2) ^ 2 - mq ^ 2 / 4)) - 2 * ((nu ^ 2 - 1 / 4) * (((nu - 1 / 2) ^ 2 - mq ^ 2 / 4) * ((nu + 1 / 2) ^ 2 - mq ^ 2 / 4))) + ((nu - 1) ^ 2 - 1 / 4) * (((nu - 1 - 1 / 2) ^ 2 - mq ^ 2 / 4) * ((nu - 1 + 1 / 2) ^ 2 - mq ^ 2 / 4))))
    (ec3 : c3 = 6 * nu ^ 2 * (250 * nu ^ 2 - 43 * mq ^ 2 + 153) + (131 - 142 * mq ^ 2 + 11 * mq ^ 4) / 4) :
    T1 + T2 + T3 = c3 := by
  subst ec3 eT3 eT2 eBp eBm eT1 ebp ebm
  ring

end StarkEffectOfHydrogenicParabolicStates
